import Mathlib

/-!
# The x–K relations: algebraic steps from local to normal stretching modes

Equivalent Morse bonds (two, or four in tetrahedral XY₄) couple harmonically, conserving total quanta. Energies are wavenumbers; operators appear as commuting reals. Each bond has harmonic wavenumber w, anharmonic constant x (physically negative) and quantum number n. gr and fr are the kinetic and potential couplings divided by the bond's inverse reduced mass and force constant respectively; tt scales both; lam = w(gr+fr)/2.

v1 and v3 count quanta in the symmetric and antisymmetric (XY₄: triply degenerate) stretches. For two bonds, qA, qB are these modes' lowering operators, pA, pB their raising operators. For XY₄, l2 is the squared vibrational angular momentum (units ħ²), sq the sum of squared quantum numbers of mode 3's components, Ot the tetrahedral splitting operator, and x·W3 the anharmonic term within mode 3. Gv (two bonds) and G4 (XY₄) are normal-mode energies without resonance terms.
-/

open Real

namespace TheXKRelationsAlgebraicSteps

/-- The Morse level w(n + ½) + x(n + ½)², measured from the ground state, equals (w + 2x)n + x·n(n − 1). -/
theorem morse_level_above_ground_state (x w n : ℝ) :
    w * (n + 1 / 2) + x * (n + 1 / 2) ^ 2 - (w / 2 + x / 4) = (w + 2 * x) * n + x * n * (n - 1) := by
  ring

/-- For positive gr and fr, the symmetric-stretch wavenumber of two harmonic bonds in units of w, √((1 + tt·gr)(1 + tt·fr)), has the derivative (gr + fr)/2 with respect to tt at tt = 0. -/
theorem symmetric_stretch_slope_at_zero_coupling (gr fr : ℝ) (hgr : 0 < gr) (hfr : 0 < fr) :
    deriv (fun tt ↦ √((1 + tt * gr) * (1 + tt * fr))) 0 = (gr + fr) / 2 := by
  have hder : HasDerivAt (fun tt ↦ √((1 + tt * gr) * (1 + tt * fr))) _ 0 :=
    ((((hasDerivAt_id' _).mul_const gr).const_add 1).fun_mul (((hasDerivAt_id' _).mul_const fr).const_add 1)).sqrt (by positivity)
  rw [hder.deriv]
  norm_num

/-- With the ladder operators treated as commuting numbers, the anharmonic terms of the two bonds, divided by x and written in normal modes, add up to ½(pA² + pB²)(qA² + qB²) + 2·pA·pB·qA·qB. -/
theorem two_bond_anharmonic_term_in_normal_modes (pA pB qA qB : ℝ) :
    ((pA + pB) ^ 2 * (qA + qB) ^ 2 + (pA - pB) ^ 2 * (qA - qB) ^ 2) / 4 = (pA ^ 2 + pB ^ 2) * (qA ^ 2 + qB ^ 2) / 2 + 2 * pA * pB * qA * qB := by
  ring

/-- With harmonic wavenumbers w ± lam and anharmonic constants x₁₁ = x₃₃ = x/2 and x₁₃ = 2x, the normal-mode energy Gv measured from the ground state equals (w + 2x + lam)v1 + (w + 2x − lam)v3 + (x/2)[v1(v1 − 1) + v3(v3 − 1)] + 2x·v1·v3. -/
theorem two_bond_normal_mode_energy_above_ground_state (x lam w v1 v3 Gv : ℝ)
    (eGv : Gv = (w + lam) * (v1 + 1 / 2) + (w - lam) * (v3 + 1 / 2) + x / 2 * (v1 + 1 / 2) ^ 2 + x / 2 * (v3 + 1 / 2) ^ 2 + 2 * x * (v1 + 1 / 2) * (v3 + 1 / 2)) :
    Gv - ((w + lam) * (0 + 1 / 2) + (w - lam) * (0 + 1 / 2) + x / 2 * (0 + 1 / 2) ^ 2 + x / 2 * (0 + 1 / 2) ^ 2 + 2 * x * (0 + 1 / 2) * (0 + 1 / 2)) = (w + 2 * x + lam) * v1 + (w + 2 * x - lam) * v3 + x / 2 * (v1 * (v1 - 1) + v3 * (v3 - 1)) + 2 * x * v1 * v3 := by
  subst eGv
  ring

/-- With Ot = 10sq − 6v3² − 8v3 + 2l2, the sum of pairwise products of the quantum numbers of mode 3's components, written as (v3² − sq)/2, equals v3²/5 − 2v3/5 + l2/10 − Ot/20. -/
theorem pair_products_via_tetrahedral_splitting (v3 l2 sq Ot : ℝ) (eOt : Ot = 10 * sq - 6 * v3 ^ 2 - 8 * v3 + 2 * l2) :
    (v3 ^ 2 - sq) / 2 = v3 ^ 2 / 5 - 2 * v3 / 5 + l2 / 10 - Ot / 20 := by
  subst eOt
  ring

/-- With Ot = 10sq − 6v3² − 8v3 + 2l2, the anharmonic term within mode 3 divided by x, written as (v3(v3 + 1) − l2)/4 + (v3² − sq)/2, equals W3 = 9v3²/20 − 3v3/20 − 3l2/20 − Ot/20. -/
theorem mode_three_anharmonic_term_via_tetrahedral_splitting (v3 l2 sq Ot W3 : ℝ) (eOt : Ot = 10 * sq - 6 * v3 ^ 2 - 8 * v3 + 2 * l2)
    (eW3 : W3 = 9 * v3 ^ 2 / 20 - 3 * v3 / 20 - 3 * l2 / 20 - Ot / 20) :
    (v3 * (v3 + 1) - l2) / 4 + (v3 ^ 2 - sq) / 2 = W3 := by
  subst eW3 eOt
  ring

/-- Let G4 have harmonic wavenumbers w + 3lam and w − lam, anharmonic constants X₁₁ = x/4, X₁₃ = x and X₃₃ = 9x/20, and coefficients −3x/20 for l2 and −x/20 for Ot = 10sq − 6v3² − 8v3 + 2l2. Then G4 minus the constant 2w + 73x/40 equals the expression for the four-bond Hamiltonian without resonance terms, (w + 2x + 3lam)v1 + (w + 2x − lam)v3 + x[v1(v1 − 1)/4 + v1·v3 + (v3(v3 + 1) − l2)/4 + (v3² − sq)/2]. -/
theorem tetrahedral_normal_mode_energy_matches_nonresonant_terms (x lam w v1 v3 l2 sq Ot G4 : ℝ) (eOt : Ot = 10 * sq - 6 * v3 ^ 2 - 8 * v3 + 2 * l2)
    (eG4 : G4 = (w + 3 * lam) * (v1 + 1 / 2) + (w - lam) * (v3 + 3 / 2) + x / 4 * (v1 + 1 / 2) ^ 2 + x * (v1 + 1 / 2) * (v3 + 3 / 2) + 9 * x / 20 * (v3 + 3 / 2) ^ 2 - 3 * x / 20 * l2 - x / 20 * Ot) :
    G4 - (2 * w + 73 * x / 40) = (w + 2 * x + 3 * lam) * v1 + (w + 2 * x - lam) * v3 + x * (v1 * (v1 - 1) / 4 + v1 * v3 + (v3 * (v3 + 1) - l2) / 4 + (v3 ^ 2 - sq) / 2) := by
  subst eG4 eOt
  ring

end TheXKRelationsAlgebraicSteps
